import Mathlib

/-!
# Lax–Friedrichs step for an etched surface: derivatives with respect to the old heights

A surface with height profile h(x,t) is etched at the same normal rate in every direction. In units where this rate is 1, the profile obeys h_t + √(1 + h_x²) = 0. One Lax–Friedrichs step gives a node the new height h0 − k[√(1 + pm²) − a(hp − 2h0 + hm)/(2w)], with pm = (hp − hm)/(2w).

Here h0 is the node's own old height, hm and hp are the old heights of its left and right neighbours, and pm is the central-difference slope. The time step is k, the node spacing is w, and a is the scheme's dissipation coefficient, which multiplies half the difference between the right and left one-sided slopes. k, w and a are positive, and √(1 + pm²) is nonzero.
-/

open Real

namespace LaxFriedrichsStepForAnEtched

/-- The derivative of a node's new height with respect to its own old height is 1 − a k/w. -/
theorem deriv_new_height_wrt_own_old_height (h0 hm hp k w a : ℝ) (hk : 0 < k) (hw : 0 < w) (ha : 0 < a) :
    deriv (fun h0 ↦ h0 - k * (√(1 + ((hp - hm) / (2 * w)) ^ 2) - a * (hp - 2 * h0 + hm) / (2 * w))) h0 = 1 - a * k / w := by
  have hder : HasDerivAt (fun h0 ↦ h0 - k * (√(1 + ((hp - hm) / (2 * w)) ^ 2) - a * (hp - 2 * h0 + hm) / (2 * w))) _ h0 :=
    (hasDerivAt_id' _).fun_sub ((((((((hasDerivAt_id' _).const_mul 2).const_sub hp).add_const hm).const_mul a).div_const (2 * w)).const_sub (√(1 + ((hp - hm) / (2 * w)) ^ 2))).const_mul k)
  rw [hder.deriv]
  ring

/-- The derivative of a node's new height with respect to the old height of its left neighbour is k/(2w) times the sum of a and pm/√(1 + pm²). -/
theorem deriv_new_height_wrt_left_neighbour (h0 hm hp k w a pm : ℝ) (hk : 0 < k) (hw : 0 < w) (ha : 0 < a) (hne : √(1 + pm ^ 2) ≠ 0)
    (epm : pm = (hp - hm) / (2 * w)) :
    deriv (fun hm ↦ h0 - k * (√(1 + ((hp - hm) / (2 * w)) ^ 2) - a * (hp - 2 * h0 + hm) / (2 * w))) hm = k / (2 * w) * (a + pm / √(1 + pm ^ 2)) := by
  subst epm
  have hder : HasDerivAt (fun hm ↦ h0 - k * (√(1 + ((hp - hm) / (2 * w)) ^ 2) - a * (hp - 2 * h0 + hm) / (2 * w))) _ hm :=
    ((((((((hasDerivAt_id' _).const_sub hp).div_const (2 * w)).fun_pow 2).const_add 1).sqrt (by positivity)).fun_sub ((((hasDerivAt_id' _).const_add (hp - 2 * h0)).const_mul a).div_const (2 * w))).const_mul k).const_sub h0
  rw [hder.deriv]
  ring

/-- The derivative of a node's new height with respect to the old height of its right neighbour is k/(2w) times the difference a − pm/√(1 + pm²). -/
theorem deriv_new_height_wrt_right_neighbour (h0 hm hp k w a pm : ℝ) (hk : 0 < k) (hw : 0 < w) (ha : 0 < a) (hne : √(1 + pm ^ 2) ≠ 0)
    (epm : pm = (hp - hm) / (2 * w)) :
    deriv (fun hp ↦ h0 - k * (√(1 + ((hp - hm) / (2 * w)) ^ 2) - a * (hp - 2 * h0 + hm) / (2 * w))) hp = k / (2 * w) * (a - pm / √(1 + pm ^ 2)) := by
  subst epm
  have hder : HasDerivAt (fun hp ↦ h0 - k * (√(1 + ((hp - hm) / (2 * w)) ^ 2) - a * (hp - 2 * h0 + hm) / (2 * w))) _ hp :=
    ((((((((hasDerivAt_id' _).sub_const hm).div_const (2 * w)).fun_pow 2).const_add 1).sqrt (by positivity)).fun_sub (((((hasDerivAt_id' _).sub_const (2 * h0)).add_const hm).const_mul a).div_const (2 * w))).const_mul k).const_sub h0
  rw [hder.deriv]
  ring

end LaxFriedrichsStepForAnEtched
